import Mathlib

/-!
# Fluorine diffusion and trapping in a fluorocarbon film on silicon nitride

Mobile fluorine diffuses through a uniform fluorocarbon film of thickness h to silicon nitride and is trapped on the way at a first-order rate. D is its constant diffusivity, and L = √(D/k) is the trapping length, with k the constant trapping rate coefficient. The depth z runs from the plasma side, z = 0, to the nitride, z = h. The concentration is held at c0 at z = 0 and is zero at z = h, where the nitride consumes all arriving fluorine. In the steady state the concentration profile is c(z) = c0·sinh((h − z)/L)/sinh(h/L). The flux, positive towards the nitride, follows Fick's law, −D·dc/dz. J = D·c0/(L·sinh(h/L)) denotes the flux that reaches the nitride.
-/

open Real

namespace FluorineDiffusionAndTrappingInA

/-- At the plasma side of the film, z = 0, the concentration profile takes the value c0. -/
theorem concentration_profile_at_top_surface (h L c0 : ℝ) (hh : 0 < h) (hL : 0 < L) (hc0 : 0 < c0) :
    c0 * sinh ((h - 0) / L) / sinh (h / L) = c0 := by
  field_simp
  ring

/-- At the nitride, z = h, the Fick flux of the concentration profile equals J = D·c0/(L·sinh(h/L)). -/
theorem fick_flux_at_nitride_interface (h L D c0 J : ℝ) (hh : 0 < h) (hL : 0 < L) (hD : 0 < D) (hc0 : 0 < c0)
    (eJ : J = D * c0 / (L * sinh (h / L))) :
    (-D) * deriv (fun z ↦ c0 * sinh ((h - z) / L) / sinh (h / L)) h = J := by
  subst eJ
  have hder : HasDerivAt (fun z ↦ c0 * sinh ((h - z) / L) / sinh (h / L)) _ h :=
    ((((hasDerivAt_id' _).const_sub h).div_const L).sinh.const_mul c0).div_const (sinh (h / L))
  rw [hder.deriv]
  simp
  ring

/-- At the plasma side, z = 0, the Fick flux of the concentration profile equals J·cosh(h/L), where J is the flux that reaches the nitride. -/
theorem fick_flux_at_top_surface (h L D c0 J : ℝ) (hh : 0 < h) (hL : 0 < L) (hD : 0 < D) (hc0 : 0 < c0)
    (eJ : J = D * c0 / (L * sinh (h / L))) :
    (-D) * deriv (fun z ↦ c0 * sinh ((h - z) / L) / sinh (h / L)) 0 = J * cosh (h / L) := by
  subst eJ
  have hder : HasDerivAt (fun z ↦ c0 * sinh ((h - z) / L) / sinh (h / L)) _ 0 :=
    ((((hasDerivAt_id' _).const_sub h).div_const L).sinh.const_mul c0).div_const (sinh (h / L))
  rw [hder.deriv]
  ring

/-- The negative of the local thickness exponent of the flux reaching the nitride, −d ln J/d ln h at fixed D, L and c0, equals (h/L)·coth(h/L). -/
theorem neg_local_thickness_exponent_of_flux (h L D c0 : ℝ) (hh : 0 < h) (hL : 0 < L) (hD : 0 < D) (hc0 : 0 < c0) :
    (-h) * deriv (fun h ↦ log (D * c0 / (L * sinh (h / L)))) h = h / L * cosh (h / L) / sinh (h / L) := by
  have hder : HasDerivAt (fun h ↦ log (D * c0 / (L * sinh (h / L)))) _ h :=
    ((hasDerivAt_const _ (D * c0)).fun_div (((hasDerivAt_id' _).div_const L).sinh.const_mul L) (by positivity)).log (by positivity)
  rw [hder.deriv]
  field_simp
  ring

end FluorineDiffusionAndTrappingInA
